import Mathlib

/-!
# The Lorenz number of electrons at finite temperature, with doped graphene as a model

Electrons carry charge and heat through an isotropic conductor, described by the linearised Boltzmann equation with elastic scattering and a relaxation time. In the Fermi function 1/(exp((y − m)/th) + 1), y is the electron energy, m the chemical potential and th = kT the thermal energy. K0, K1 and K2 are the integrals over energy E of Σ(E)(E − μ)ⁿ(−∂f/∂E) for n = 0, 1, 2, where Σ is the transport function, μ the chemical potential and f the Fermi function. q is the elementary charge (positive) and Tk the absolute temperature.

The Lorenz number is L = κ/(σT), with σ the electrical conductivity and κ the electronic thermal conductivity at zero current; L₀ = (π²/3)(k/q)² is its Sommerfeld value. For doped graphene, Σ is taken proportional to E², and p = π²(kT/μ)², with μ measured from the Dirac point.
-/

open Real

namespace TheLorenzNumberOfElectronsAt

/-- The derivative of the Fermi function with respect to the thermal energy th equals −(y − m)/th times its derivative with respect to the electron energy y. -/
theorem fermi_thermal_energy_deriv_eq_energy_deriv (y m th : ℝ) (hy : 0 < y) (hm : 0 < m) (hth : 0 < th) :
    deriv (fun th ↦ 1 / (exp ((y - m) / th) + 1)) th = (-(y - m)) / th * deriv (fun y ↦ 1 / (exp ((y - m) / th) + 1)) y := by
  have hder1 : HasDerivAt (fun th ↦ 1 / (exp ((y - m) / th) + 1)) _ th :=
    (hasDerivAt_const _ 1).fun_div (((hasDerivAt_const _ (y - m)).fun_div (hasDerivAt_id' _) (by positivity)).exp.add_const 1) (by positivity)
  have hder2 : HasDerivAt (fun y ↦ 1 / (exp ((y - m) / th) + 1)) _ y :=
    (hasDerivAt_const _ 1).fun_div ((((hasDerivAt_id' _).sub_const m).div_const th).exp.add_const 1) (by positivity)
  rw [hder1.deriv, hder2.deriv]
  ring

/-- With the Seebeck coefficient −K1/(q Tk K0) inserted, the direct and the field-driven part of the thermal conductivity add up to (K2 − K1²/K0)/(q² Tk). -/
theorem thermal_conductivity_at_zero_current (K0 K1 K2 q Tk : ℝ) (hK0 : 0 < K0) (hK1 : 0 < K1) (hK2 : 0 < K2) (hq : 0 < q)
    (hTk : 0 < Tk) :
    K2 / (q ^ 2 * Tk) + K1 / q * ((-K1) / (q * Tk * K0)) = (K2 - K1 ^ 2 / K0) / (q ^ 2 * Tk) := by
  ring

/-- In the graphene model, the two terms of L/L₀, the second being the subtracted Seebeck term, combine into a single fraction with denominator (1 + p/3)². -/
theorem graphene_lorenz_ratio_closed_form (p : ℝ) (hp : 0 < p) :
    (1 + 7 * p / 5) / (1 + p / 3) - 4 * p / 3 / (1 + p / 3) ^ 2 = (1 + 2 * p / 5 + 7 * p ^ 2 / 15) / (1 + p / 3) ^ 2 := by
  field_simp
  ring

/-- The closed form of L/L₀ for the graphene model exceeds the first-order expression 1 − 4p/15 by exactly (8p²/15 + 4p³/135)/(1 + p/3)². -/
theorem graphene_lorenz_ratio_sub_first_order (p : ℝ) (hp : 0 < p) :
    (1 + 2 * p / 5 + 7 * p ^ 2 / 15) / (1 + p / 3) ^ 2 - (1 - 4 * p / 15) = (8 * p ^ 2 / 15 + 4 * p ^ 3 / 135) / (1 + p / 3) ^ 2 := by
  field_simp
  ring

/-- For the closed form of the graphene model, the deviation 1 − L/L₀ equals (4p/15)(1 − 4p/3)/(1 + p/3)². -/
theorem graphene_lorenz_deviation_factored (p : ℝ) (hp : 0 < p) :
    1 - (1 + 2 * p / 5 + 7 * p ^ 2 / 15) / (1 + p / 3) ^ 2 = 4 * p / 15 * (1 - 4 * p / 3) / (1 + p / 3) ^ 2 := by
  field_simp
  ring

end TheLorenzNumberOfElectronsAt
